import Mathlib

/-!
# A charged particle on a flux-threaded ring and the Cooper-pair box

A spinless, nonrelativistic particle of mass Ms and charge qs moves on a ring of radius Rs, without scalar potential, threaded by a static external flux Ph. Here hs is ħ = h/2π and kTs is k_B·T. With α = qs·Ph/(2π·hs), the level with angular quantum number m has energy hs²(m − α)²/(2·Ms·Rs²).

The ring's counterpart is a Cooper-pair box: a superconducting island of total capacitance Cs, coupled through a capacitance C_g to a gate at potential V_g. There m counts excess pairs, es is the elementary charge, and ng = C_g·V_g/(2·es) is the offset charge in pairs. The charging energy is 4E_C(m − ng)², with E_C = es²/(2·Cs), and the island potential is V = (−2·es·m + 2·es·ng)/Cs.

All variables are taken as positive reals, including m, which physically is an integer.
-/

open Real

namespace AChargedParticleOnAFlux

/-- For the circumference L = 2π·Rs and the thermal wavelength λ given by λ² = (2π·hs)²/(2π·Ms·kTs), the exponent πL²/λ² equals π²/b, where b = hs²/(2·Ms·Rs²·kTs). -/
theorem winding_exponent_in_terms_of_reduced_inverse_temperature (Ms Rs hs kTs : ℝ) (hMs : 0 < Ms) (hRs : 0 < Rs) (hhs : 0 < hs) (hkTs : 0 < kTs) :
    π * (2 * π * Rs) ^ 2 / ((2 * π * hs) ^ 2 / (2 * π * Ms * kTs)) = π ^ 2 / (hs ^ 2 / (2 * Ms * Rs ^ 2 * kTs)) := by
  field_simp

/-- For positive m, charge and flux, minus the derivative of the energy of level m with respect to the flux Ph equals qs·hs·(m − α)/(2π·Ms·Rs²), the current carried by that level. -/
theorem neg_flux_derivative_of_ring_level_eq_current (m Ms Rs hs qs Ph : ℝ) (hm : 0 < m) (hMs : 0 < Ms) (hRs : 0 < Rs) (hhs : 0 < hs)
    (hqs : 0 < qs) (hPh : 0 < Ph) :
    -deriv (fun Ph ↦ hs ^ 2 * (m - qs * Ph / (2 * π * hs)) ^ 2 / (2 * Ms * Rs ^ 2)) Ph = qs * hs * (m - qs * Ph / (2 * π * hs)) / (2 * π * Ms * Rs ^ 2) := by
  have hder : HasDerivAt (fun Ph ↦ hs ^ 2 * (m - qs * Ph / (2 * π * hs)) ^ 2 / (2 * Ms * Rs ^ 2)) _ Ph :=
    ((((((hasDerivAt_id' _).const_mul qs).div_const (2 * π * hs)).const_sub m).fun_pow 2).const_mul (hs ^ 2)).div_const (2 * Ms * Rs ^ 2)
  rw [hder.deriv]
  grind

/-- For positive m and ng, the derivative of the charging energy 4E_C(m − ng)² with respect to the offset charge ng equals 2·es times the island potential V. -/
theorem offset_charge_derivative_of_charging_energy_eq_two_e_mul_potential (m es Cs ng : ℝ) (hm : 0 < m) (hes : 0 < es) (hCs : 0 < Cs) (hng : 0 < ng) :
    deriv (fun ng ↦ 4 * es ^ 2 / (2 * Cs) * (m - ng) ^ 2) ng = 2 * es * ((-2) * es * m + 2 * es * ng) / Cs := by
  have hder : HasDerivAt (fun ng ↦ 4 * es ^ 2 / (2 * Cs) * (m - ng) ^ 2) _ ng :=
    (((hasDerivAt_id' _).const_sub m).fun_pow 2).const_mul (4 * es ^ 2 / (2 * Cs))
  rw [hder.deriv]
  ring

end AChargedParticleOnAFlux
